import Mathlib

/-!
# Gaussian overlap formulas applied to a superconducting grain with BCS weights

A model superconducting grain has charging energy 4E_C m², with m the excess pair number, and no Josephson coupling. Its Hill–Wheeler generating states are gauge-rotated BCS states. The symbol g > 0 is their pair-number variance, the curvature of −ln N at s = 0, where N is the overlap and s the gauge-angle difference. Energies are in units of E_C.

For a gap much larger than the level spacing and small s, the ratio of Hamiltonian kernel to overlap is h₀ + h₂s²/2, with h₀ = 4g and h₂ = −8(g² + g/8). These coefficients are taken as given and inserted into the Gaussian overlap formulas ħ²/M = −h₂/g² and V = h₀ − għ²/(2M), although the Gaussian overlap and quadratic ratio assumed by those formulas fail at order s⁴. Here M is the collective inertia and V the collective potential. The theorems verify the resulting algebra.
-/

open Real

namespace GaussianOverlapFormulasAppliedToA

/-- With h₂ = −8(g² + g/8), the inverse collective inertia ħ²/M = −h₂/g² equals 8(1 + 1/(8g)) in units of E_C. -/
theorem inverse_inertia_with_bcs_weights (g : ℝ) (hg : 0 < g) :
    8 * (g ^ 2 + g / 8) / g ^ 2 = 8 * (1 + 1 / (8 * g)) := by
  field_simp

/-- Subtracting the zero-point kinetic energy għ²/(2M), with ħ²/M = 8(g² + g/8)/g², from h₀ = 4g gives the collective potential −1/2 in units of E_C, for every g > 0. -/
theorem collective_potential_with_bcs_weights_eq_neg_half (g : ℝ) (hg : 0 < g) :
    4 * g - g / 2 * 8 * (g ^ 2 + g / 8) / g ^ 2 = (-1) / 2 := by
  field_simp
  ring

end GaussianOverlapFormulasAppliedToA
